import Mathlib

/-!
# Inductance gain from one magnetic film: reflection factor and its limits

A fixed, divergence-free sheet current lies in vacuum above a laterally infinite film of thickness t. The film is linear, isotropic, insulating and lossless; fields are magnetostatic, with H = −∇ψ. For in-plane wavenumber q, the potential inside the film is proportional to cosh x + (sinh x)/m, where m is the relative permeability and x is q times the height above the bottom face, so x = qt at the top. Ys is the ratio −B_z/(μ₀qψ) at the top face.

The film reflects the mode with factor Rp = (Ys − 1)/(Ys + 1) = p(1 − k)/(1 − p²k), where k = exp(−2qt). Both p and rs denote (m − 1)/(m + 1), the reflection factor of an infinitely thick film. At zero gap between current and film, the mode's energy is multiplied by 1 + Rp.
-/

open Real

namespace InductanceGainFromOneMagneticFilm

/-- For positive m and x, the permeability m times the logarithmic derivative in x of the potential cosh x + (sinh x)/m equals Ys = m(1 + m tanh x)/(m + tanh x). -/
theorem field_to_potential_ratio_at_top_face (m x Ys : ℝ) (hm : 0 < m) (hx : 0 < x) (eYs : Ys = m * (1 + m * tanh x) / (m + tanh x)) :
    m * deriv (fun x ↦ cosh x + sinh x / m) x / (cosh x + sinh x / m) = Ys := by
  subst eYs
  have hder : HasDerivAt (fun x ↦ cosh x + sinh x / m) _ x :=
    (hasDerivAt_id' _).cosh.fun_add ((hasDerivAt_id' _).sinh.div_const m)
  rw [hder.deriv]
  simp only [Real.sinh_eq, Real.cosh_eq, Real.tanh_eq_sinh_div_cosh]
  field_simp
  ring

/-- The gain 1 + rs of an infinitely thick film at zero gap equals 2m/(m + 1). -/
theorem thick_film_zero_gap_gain_eq (m rs : ℝ) (hm : 0 < m) (ers : rs = (m - 1) / (m + 1)) :
    1 + rs = 2 * m / (m + 1) := by
  subst ers
  field_simp
  ring

/-- At k = 0, the limit of an infinitely thick film, the derivative of the reflection factor with respect to k is −p(1 − p²). -/
theorem reflection_factor_slope_at_thick_film_limit (p : ℝ) (hp : 0 < p) (hne : 1 - p ^ 2 * 0 ≠ 0) :
    deriv (fun k ↦ p * (1 - k) / (1 - p ^ 2 * k)) 0 = (-p) * (1 - p ^ 2) := by
  have hder : HasDerivAt (fun k ↦ p * (1 - k) / (1 - p ^ 2 * k)) _ 0 :=
    (((hasDerivAt_id' _).const_sub 1).const_mul p).fun_div (((hasDerivAt_id' _).const_mul (p ^ 2)).const_sub 1) (by positivity)
  rw [hder.deriv]
  ring

/-- At p = 0, which corresponds to relative permeability 1, the derivative of the reflection factor with respect to p at fixed k is 1 − k. -/
theorem reflection_factor_slope_at_unit_permeability (k : ℝ) (hk : 0 < k) (hne : 1 - 0 ^ 2 * k ≠ 0) :
    deriv (fun p ↦ p * (1 - k) / (1 - p ^ 2 * k)) 0 = 1 - k := by
  have hder : HasDerivAt (fun p ↦ p * (1 - k) / (1 - p ^ 2 * k)) _ 0 :=
    ((hasDerivAt_id' _).mul_const (1 - k)).fun_div ((((hasDerivAt_id' _).fun_pow 2).mul_const k).const_sub 1) (by positivity)
  rw [hder.deriv]
  ring

/-- The difference between the reflection factor p of an infinitely thick film and the factor Rp of a finite film is (1/p − p)p²k/(1 − p²k). -/
theorem reflection_factor_deficit_from_finite_thickness (k p Rp : ℝ) (hk : 0 < k) (hp : 0 < p) (hne : 1 - p ^ 2 * k ≠ 0)
    (eRp : Rp = p * (1 - k) / (1 - p ^ 2 * k)) :
    p - Rp = (1 / p - p) * p ^ 2 * k / (1 - p ^ 2 * k) := by
  subst eRp
  field_simp
  ring

end InductanceGainFromOneMagneticFilm
